import Mathlib

/-!
# Gyrofrequency gradients and the magnetic moment in a non-uniform magnetic field

A non-relativistic charged particle gyrates in vacuum near the axis of an axisymmetric magnetic field. Its gyrofrequency is charge times axial field divided by mass.

In the first theorem the particle has charge qs > 0, mass ms and transverse velocity components vx and vy. The axial field at position z and time t is Bax = g·exp(−k·z − w·t), where g is its value at z = 0 and t = 0, k its decay rate per length and w its decay rate per time. The magnetic moment is ms·(vx² + vy²)/(2·Bax). Derivatives are taken with respect to z at fixed t.

In the second theorem s is the distance along the axis from the starting point, w0 the gyrofrequency at s = 0, and l0 the length over which the gyrofrequency falls to half of w0. The gyrofrequency at s is w0/(1 + s/l0).
-/

open Real

namespace GyrofrequencyGradientsAndTheMagneticMoment

/-- For an axial field that decays exponentially in position and time, half the mass times the axial gradient of the gyrofrequency, multiplied by the squared transverse speed over the gyrofrequency, equals the magnetic moment times the axial field gradient. -/
theorem gyrofrequency_gradient_term_eq_moment_mul_field_gradient (z t vx vy g k w qs ms Bax : ℝ) (hg : 0 < g) (hk : 0 < k) (hw : 0 < w) (hqs : 0 < qs)
    (hms : 0 < ms) (eBax : Bax = g * exp ((-k) * z - w * t)) :
    ms * deriv (fun z ↦ qs * (g * exp ((-k) * z - w * t)) / ms) z / 2 * (vx ^ 2 + vy ^ 2) / (qs * Bax / ms) = ms * (vx ^ 2 + vy ^ 2) / (2 * Bax) * deriv (fun z ↦ g * exp ((-k) * z - w * t)) z := by
  subst eBax
  have hder1 : HasDerivAt (fun z ↦ qs * (g * exp ((-k) * z - w * t)) / ms) _ z :=
    (((((hasDerivAt_id' _).const_mul (-k)).sub_const (w * t)).exp.const_mul g).const_mul qs).div_const ms
  have hder2 : HasDerivAt (fun z ↦ g * exp ((-k) * z - w * t)) _ z :=
    (((hasDerivAt_id' _).const_mul (-k)).sub_const (w * t)).exp.const_mul g
  rw [hder1.deriv, hder2.deriv]
  field_simp

/-- For the gyrofrequency profile w0/(1 + s/l0), the derivative with respect to s is minus the square of the local gyrofrequency divided by w0·l0. -/
theorem deriv_gyrofrequency_eq_neg_sq_div (s w0 l0 : ℝ) (hs : 0 < s) (hw0 : 0 < w0) (hl0 : 0 < l0) :
    deriv (fun s ↦ w0 / (1 + s / l0)) s = (-(w0 / (1 + s / l0)) ^ 2) / (w0 * l0) := by
  have hder : HasDerivAt (fun s ↦ w0 / (1 + s / l0)) _ s :=
    (hasDerivAt_const _ w0).fun_div (((hasDerivAt_id' _).div_const l0).const_add 1) (by positivity)
  rw [hder.deriv]
  field_simp
  ring

end GyrofrequencyGradientsAndTheMagneticMoment
